import Mathlib

/-!
# Algebraic steps for the lifetime of a capacitor array with cell-to-cell field spread

An array of N independent capacitor cells fails at its first breakdown. A cell at constant field E has cumulative Weibull hazard (t/h)^b at time t, with h = h₀·exp(−gE) and b, g > 0. Fields are Gaussian, E = Ē+s·z, with z standard normal. The hazard relative to a cell at the mean field is w = exp(la·z), where la = b·g·s. With ⟨·⟩ the average over fields, kk = ⟨w²⟩/⟨w⟩². The hazard allowed per cell at a failed fraction P of arrays is qq = −ln(1−P)/N. At mean hazard m, average cell survival is at most 1−m+kk·m²/2.

Alternatively, the spread comes from film thickness d = d₀(1−ee·z) at a common voltage, with ee the relative thickness spread and z cut off to keep d positive. The field divided by its nominal value is then 1/(1−ee·z).
-/

open Real

namespace AlgebraicStepsForTheLifetimeOf

/-- The exponent la·z − z²/2 of the hazard factor times the standard normal density equals la²/2 − (z − la)²/2, a constant plus the exponent of a Gaussian centred at z = la. -/
theorem complete_square_in_hazard_weighted_gaussian_exponent (z la : ℝ) (hla : 0 < la) :
    la * z - z ^ 2 / 2 = la ^ 2 / 2 - (z - la) ^ 2 / 2 := by
  ring

/-- At the trial mean hazard m = qq·(1 + kk·qq), the quadratic expression 1 − m + kk·m²/2 equals 1 − qq − kk·qq²·[1 − (1 + kk·qq)²/2]. -/
theorem quadratic_survival_bound_at_trial_hazard (kk qq : ℝ) (hkk : 0 < kk) (hqq : 0 < qq) :
    1 - qq * (1 + kk * qq) + kk * (qq * (1 + kk * qq)) ^ 2 / 2 = 1 - qq - kk * qq ^ 2 * (1 - (1 + kk * qq) ^ 2 / 2) := by
  ring

/-- The derivative with respect to z of the relative field 1/(1 − ee·z), taken at the nominal thickness z = 0, equals the relative thickness spread ee. -/
theorem relative_field_slope_at_nominal_thickness_eq_thickness_spread (ee : ℝ) (hee : 0 < ee) (hne : 1 - ee * 0 ≠ 0) :
    deriv (fun z ↦ 1 / (1 - ee * z)) 0 = ee := by
  have hder : HasDerivAt (fun z ↦ 1 / (1 - ee * z)) _ 0 :=
    (hasDerivAt_const _ 1).fun_div (((hasDerivAt_id' _).const_mul ee).const_sub 1) (by positivity)
  rw [hder.deriv]
  ring

end AlgebraicStepsForTheLifetimeOf
